import Mathlib

/-!
# Radius, wall width and energy of a skyrmion in the 360° wall model

An isolated, axially symmetric Néel skyrmion lies at zero field in a ferromagnetic film with thickness ts, exchange stiffness As, effective perpendicular anisotropy Ks (including local magnetostatics) and Dzyaloshinskii–Moriya constant Dx = dl·Dc, where Dc = 4√(As·Ks)/π. Its radius (where m_z vanishes) is Rs, its wall width ws, and p = Rs/ws. The magnetisation's polar angle is assumed to be θ = 2 arctan(sinh p/sinh x), with x = r/ws the scaled distance from the axis; dth is dθ/dx and sn is sin θ. In the expansion of 1/(p+x), x instead means (r−Rs)/ws. Etr is the energy above the uniform state, through first order in ws/Rs, and sigw the energy per area of a straight Néel wall of width ws; both formulas are taken as given. For dl < 1, wst and Rst are the width and radius minimising Etr.
-/

open Real

namespace RadiusWallWidthAndEnergyOf

/-- For positive x and p, the derivative of the profile θ = 2 arctan(sinh p/sinh x) with respect to the scaled distance x is −2 sinh p cosh x/(sinh²p + sinh²x). -/
theorem polar_angle_derivative (x p dth : ℝ) (hx : 0 < x) (hp : 0 < p)
    (edth : dth = (-2) * sinh p * cosh x / ((sinh p) ^ 2 + (sinh x) ^ 2)) :
    deriv (fun x ↦ 2 * arctan (sinh p / sinh x)) x = dth := by
  subst edth
  have hder : HasDerivAt (fun x ↦ 2 * arctan (sinh p / sinh x)) _ x :=
    ((hasDerivAt_const _ (sinh p)).fun_div (hasDerivAt_id' _).sinh (by positivity)).arctan.const_mul 2
  rw [hder.deriv]
  field_simp
  ring

/-- Given the closed forms of dθ/dx and sin θ for the profile, dθ/dx = −coth x · sin θ for positive x and p. -/
theorem polar_angle_slope_eq_neg_coth_mul_sin (x p dth sn : ℝ) (hx : 0 < x) (hp : 0 < p)
    (edth : dth = (-2) * sinh p * cosh x / ((sinh p) ^ 2 + (sinh x) ^ 2))
    (esn : sn = 2 * sinh p * sinh x / ((sinh p) ^ 2 + (sinh x) ^ 2)) :
    dth = (-sn) * cosh x / sinh x := by
  subst esn edth
  field_simp

/-- At a scaled distance x > 0 outward from the wall centre, the factor 1/(p + x) equals its expansion through third order in x plus the exact remainder x⁴/(p⁴(p + x)). -/
theorem inverse_distance_expansion_about_wall_centre (x p : ℝ) (hx : 0 < x) (hp : 0 < p) :
    1 / (p + x) = 1 / p - x / p ^ 2 + x ^ 2 / p ^ 3 - x ^ 3 / p ^ 4 + x ^ 4 / (p ^ 4 * (p + x)) := by
  field_simp
  ring

/-- The large-radius energy at radius p·ws equals the scaled form 2π·ts·[As(J₁ + J₂) + Dx·ws·J₃ + Ks·ws²·J₄], with the radial integrals replaced by their large-radius values J₁ = J₄ = 2p, J₂ = 2/p and J₃ = −πp. -/
theorem large_radius_energy_eq_scaled_form (p As Ks ts ws dl Dx : ℝ) (hp : 0 < p) (hAs : 0 < As) (hKs : 0 < Ks) (hts : 0 < ts)
    (hws : 0 < ws) (hdl : 0 < dl) (eDx : Dx = dl * 4 * √(As * Ks) / π) :
    4 * π * ts * (As * (p * ws / ws + ws / (p * ws)) - π * (dl * 4 * √(As * Ks) / π) * (p * ws) / 2 + Ks * ws * (p * ws)) = 2 * π * ts * (As * (2 * p + 2 / p) + Dx * ws * ((-π) * p) + Ks * ws ^ 2 * 2 * p) := by
  subst eDx
  field_simp
  ring

/-- For 0 < dl < 1, the large-radius energy evaluated at the width wst = π·Dx/(4Ks) and the radius Rst = wst/√(1 − dl²) equals 8π·As·ts·√(1 − dl²). -/
theorem energy_at_optimal_width_and_radius (As Ks ts dl Dx wst Rst : ℝ) (hAs : 0 < As) (hKs : 0 < Ks) (hts : 0 < ts) (hdl : 0 < dl)
    (hne : √(1 - dl ^ 2) ≠ 0) (hne1 : Rst ≠ 0) (eDx : Dx = dl * 4 * √(As * Ks) / π)
    (ewst : wst = π * Dx / (4 * Ks)) (eRst : Rst = wst / √(1 - dl ^ 2)) :
    4 * π * ts * (As * (Rst / wst + wst / Rst) - π * (dl * 4 * √(As * Ks) / π) * Rst / 2 + Ks * wst * Rst) = 8 * π * As * ts * √(1 - dl ^ 2) := by
  subst eRst ewst eDx
  grind

/-- The large-radius energy equals the area 2π·Rs·ts of the cylindrical wall times the straight-wall tension sigw = 2As/ws + 2Ks·ws − π·Dx, plus the exchange term 4π·As·ts·ws/Rs. -/
theorem energy_eq_wall_area_mul_tension_add_exchange_term (As Ks ts Rs ws dl Dx Etr sigw : ℝ) (hAs : 0 < As) (hKs : 0 < Ks) (hts : 0 < ts)
    (hRs : 0 < Rs) (hws : 0 < ws) (hdl : 0 < dl) (eDx : Dx = dl * 4 * √(As * Ks) / π)
    (eEtr : Etr = 4 * π * ts * (As * (Rs / ws + ws / Rs) - π * Dx * Rs / 2 + Ks * ws * Rs))
    (esigw : sigw = 2 * As / ws + 2 * Ks * ws - π * Dx) :
    Etr = 2 * π * Rs * ts * sigw + 4 * π * As * ts * ws / Rs := by
  subst esigw eEtr eDx
  ring

end RadiusWallWidthAndEnergyOf
